import Mathlib

/-!
# Potential scattering: amplitude prefactors and steps toward the second Born amplitude for H(1s)

A spinless nonrelativistic particle of mass ms and wave number k scatters from a real, exponentially decaying potential; hb is ħ. With unit-amplitude plane waves, the scattering amplitude f is −ms/(2π·hb²) times the on-shell element of the transition operator T.

For an electron in the static H(1s) potential −(1 + 1/r)exp(−2r), in atomic units, fB is the first Born amplitude at wave-vector transfer q; r is radial distance. The second Born amplitude is an integral over an intermediate wave vector 𝐞 = (e1, e2, e3), with incident 𝐤 = (p, d, 0) and outgoing 𝐤′ = (p, −d, 0), so q = 2d. Its denominators |𝐞−𝐤|² + a and |𝐞−𝐤′|² + b are joined with Feynman parameter t; a and b are squared screening constants, set to 4 after differentiation. Completing the square leaves an 𝐞-independent term Γ², called x.
-/

open Real

namespace PotentialScatteringAmplitudePrefactorsAndSteps

/-- Multiplying ms/(2π·hb²), the magnitude of the prefactor linking f to T, by the factor (2π)³ that arises for delta-normalised plane waves gives 4π²·ms/hb². -/
theorem amplitude_prefactor_for_delta_normalised_waves (ms hb : ℝ) (hms : 0 < ms) (hhb : 0 < hb) :
    (2 * π) ^ 3 * ms / (2 * π * hb ^ 2) = 4 * π ^ 2 * ms / hb ^ 2 := by
  field_simp
  ring

/-- The coefficients on the two sides of the optical theorem agree: ms/(2π·hb²) times the on-shell factor π(ms·k/hb²)/(2π)³ equals k/(4π) times the square of ms/(2π·hb²). -/
theorem optical_theorem_prefactor_identity (k ms hb : ℝ) (hk : 0 < k) (hms : 0 < ms) (hhb : 0 < hb) :
    ms / (2 * π * hb ^ 2) * π * (ms * k / hb ^ 2) / (2 * π) ^ 3 = k / (4 * π) * (ms / (2 * π * hb ^ 2)) ^ 2 := by
  field_simp
  ring

/-- The first Born amplitude of static H(1s), taken as fB = 2/(q² + 4) + 8/(q² + 4)², equals 2(1 − 4 ∂/∂a) applied to 1/(q² + a) at a = 4. -/
theorem first_born_amplitude_as_screening_derivative (q fB : ℝ) (hq : 0 < q) (efB : fB = 2 / (q ^ 2 + 4) + 8 / (q ^ 2 + 4) ^ 2) :
    2 * (1 / (q ^ 2 + 4) - 4 * deriv (fun a ↦ 1 / (q ^ 2 + a)) 4) = fB := by
  subst efB
  have hder : HasDerivAt (fun a ↦ 1 / (q ^ 2 + a)) _ 4 :=
    (hasDerivAt_const _ 1).fun_div ((hasDerivAt_id' _).const_add (q ^ 2)) (by positivity)
  rw [hder.deriv]
  ring

/-- For positive values of all the variables, the joined denominator t(|𝐞−𝐤|² + a) + (1 − t)(|𝐞−𝐤′|² + b) equals |𝐞−𝐏|² + Γ². Here 𝐏 = (p, (2t − 1)d, 0) and Γ² = t·a + (1 − t)b + t(1 − t)(2d)². -/
theorem feynman_denominator_completed_square (p a b d e1 e2 e3 t : ℝ) (hp : 0 < p) (ha : 0 < a) (hb : 0 < b) (hd : 0 < d)
    (he1 : 0 < e1) (he2 : 0 < e2) (he3 : 0 < e3) (ht : 0 < t) :
    t * ((e1 - p) ^ 2 + (e2 - d) ^ 2 + e3 ^ 2 + a) + (1 - t) * ((e1 - p) ^ 2 + (e2 + d) ^ 2 + e3 ^ 2 + b) = (e1 - p) ^ 2 + (e2 - (2 * t - 1) * d) ^ 2 + e3 ^ 2 + t * a + (1 - t) * b + t * (1 - t) * (2 * d) ^ 2 := by
  ring

/-- For positive r and x, minus the derivative with respect to x of the Yukawa function exp(−√x·r)/(4πr) equals exp(−√x·r)/(8π√x). -/
theorem yukawa_derivative_in_squared_screening_constant (r x : ℝ) (hr : 0 < r) (hx : 0 < x) :
    -deriv (fun x ↦ exp ((-√x) * r) / (4 * π * r)) x = exp ((-√x) * r) / (8 * π * √x) := by
  have hder : HasDerivAt (fun x ↦ exp ((-√x) * r) / (4 * π * r)) _ x :=
    (((hasDerivAt_id' _).sqrt (by positivity)).fun_neg.mul_const r).exp.div_const (4 * π * r)
  rw [hder.deriv]
  field_simp
  ring

end PotentialScatteringAmplitudePrefactorsAndSteps
